import Mathlib

/-!
# Growth stress of a plated film from three plating rates

A film is plated in layers of height b. Each layer forms at a fixed stress, then relaxes exponentially with time constant τ as its grain boundaries exchange atoms with the surface. The next layer ends the exchange after the time b/v, where v is the plating rate, and the buried stress stays. Tensile stress is positive.

A1 is the stress toward which a layer relaxes, here taken as tensile, and B1 is the formation stress minus A1. The factor w = exp(−b/(vτ)) is the fraction of B1 that remains at burial at rate v. With the same grain size and τ at each rate, the steady growth stresses at v, v/2 and v/3 are A1 + B1·w, A1 + B1·w² and A1 + B1·w³.
-/

open Real

namespace GrowthStressOfAPlatedFilm

/-- The stress difference between rates v/2 and v/3, divided by that between v and v/2, equals the remaining fraction w at rate v, provided the divisor is nonzero. -/
theorem stress_difference_ratio_eq_remaining_fraction (w A1 B1 : ℝ) (hw : 0 < w) (hA1 : 0 < A1) (hB1 : 0 < B1)
    (hne : A1 + B1 * w - (A1 + B1 * w ^ 2) ≠ 0) :
    (A1 + B1 * w ^ 2 - (A1 + B1 * w ^ 3)) / (A1 + B1 * w - (A1 + B1 * w ^ 2)) = w := by
  field_simp
  ring

/-- For growth stresses S₁, S₂ and S₃ at rates v, v/2 and v/3, the quotient (S₁S₃ − S₂²)/(S₁ + S₃ − 2S₂) equals the relaxed stress A1, provided the denominator is nonzero. -/
theorem relaxed_stress_from_three_growth_stresses (w A1 B1 : ℝ) (hw : 0 < w) (hA1 : 0 < A1) (hB1 : 0 < B1)
    (hne : A1 + B1 * w + (A1 + B1 * w ^ 3) - 2 * (A1 + B1 * w ^ 2) ≠ 0) :
    ((A1 + B1 * w) * (A1 + B1 * w ^ 3) - (A1 + B1 * w ^ 2) ^ 2) / (A1 + B1 * w + (A1 + B1 * w ^ 3) - 2 * (A1 + B1 * w ^ 2)) = A1 := by
  grind

end GrowthStressOfAPlatedFilm
